import Mathlib

/-!
# Ion flux and distance as functions of Mach number in a collisionless presheath

A steady, quasineutral plasma lies between two parallel plates and is symmetric about the midplane. Its ions, of mass m and charge +e, are born at rest, make no collisions and have negligible pressure. The electrons are isothermal, with temperature T in energy units, and obey the Boltzmann relation. Ions are produced at the rate νn per volume, where n is the local plasma density and ν is a constant ionisation frequency.

The variable w is the Mach number u/u_B of the ions, where u is their drift speed and u_B = √(T/m) is the Bohm speed. With n₀ the density at the midplane and x the distance from it, the dimensionless ion flux nu/(n₀u_B) is w/(1 + w²), and the dimensionless distance νx/u_B is 2 arctan w − w.
-/

open Real

namespace IonFluxAndDistanceAsFunctions

/-- The derivative of the dimensionless ion flux w/(1 + w²) with respect to the Mach number is (1 − w²)/(1 + w²)². -/
theorem deriv_ion_flux_wrt_mach_number (w : ℝ) (hw : 0 < w) :
    deriv (fun w ↦ w / (1 + w ^ 2)) w = (1 - w ^ 2) / (1 + w ^ 2) ^ 2 := by
  have hder : HasDerivAt (fun w ↦ w / (1 + w ^ 2)) _ w :=
    (hasDerivAt_id' _).fun_div (((hasDerivAt_id' _).fun_pow 2).const_add 1) (by positivity)
  rw [hder.deriv]
  ring

/-- The derivative of the dimensionless distance 2 arctan w − w with respect to the Mach number is (1 − w²)/(1 + w²). -/
theorem deriv_distance_wrt_mach_number (w : ℝ) (hw : 0 < w) :
    deriv (fun w ↦ 2 * arctan w - w) w = (1 - w ^ 2) / (1 + w ^ 2) := by
  have hder : HasDerivAt (fun w ↦ 2 * arctan w - w) _ w :=
    ((hasDerivAt_id' _).arctan.const_mul 2).fun_sub (hasDerivAt_id' _)
  rw [hder.deriv]
  field_simp
  ring

/-- The difference between 1/2 and the dimensionless ion flux at Mach number w equals (1 − w)²/(2(1 + w²)). -/
theorem half_sub_ion_flux_eq (w : ℝ) (hw : 0 < w) :
    1 / 2 - w / (1 + w ^ 2) = (1 - w) ^ 2 / (2 * (1 + w ^ 2)) := by
  field_simp
  ring

end IonFluxAndDistanceAsFunctions
